import Mathlib

/-!
# Third-order distortion of a photodiode with voltage-dependent responsivity

A reverse-biased photodiode delivers its photocurrent to a resistance R, which is the same at all frequencies including zero. The current follows light and voltage without delay. With v the deviation of the reverse voltage from its quiescent value, the responsivity is proportional to 1 + av + bv², and a current change i gives v = −Ri.

In the theorems, s = aR, taken positive, and J is the quiescent photocurrent. Write g = bR² and u = gJ/(1 + sJ). The current change is the power series i = y + k₂y² + k₃y³ + …, where y is its part linear in the modulation of the optical power. The cubic coefficient is k₃ = (s − u)(s − 2u) + g.
-/

open Real

namespace ThirdOrderDistortionOfAPhotodiode

/-- For b = −a², the derivative of the cubic coefficient k₃ with respect to the quiescent current J equals 3s³ at J = 0. -/
theorem deriv_cubic_coefficient_of_fixed_curvature (s : ℝ) (hs : 0 < s) (hne : 1 + s * 0 ≠ 0) :
    deriv (fun J ↦ (s - (-s ^ 2) * J / (1 + s * J)) * (s - 2 * ((-s ^ 2) * J / (1 + s * J))) + (-s ^ 2)) 0 = 3 * s ^ 3 := by
  have hder : HasDerivAt (fun J ↦ (s - (-s ^ 2) * J / (1 + s * J)) * (s - 2 * ((-s ^ 2) * J / (1 + s * J))) + (-s ^ 2)) _ 0 :=
    (((((hasDerivAt_id' _).const_mul (-s ^ 2)).fun_div (((hasDerivAt_id' _).const_mul s).const_add 1) (by positivity)).const_sub s).fun_mul (((((hasDerivAt_id' _).const_mul (-s ^ 2)).fun_div (((hasDerivAt_id' _).const_mul s).const_add 1) (by positivity)).const_mul 2).const_sub s)).add_const (-s ^ 2)
  rw [hder.deriv]
  ring

/-- If b varies with the quiescent current J as b = −a²(1 + 3sJ), the derivative of the cubic coefficient k₃ with respect to J is zero at J = 0. -/
theorem deriv_cubic_coefficient_eq_zero_of_corrected_curvature (s : ℝ) (hs : 0 < s) (hne : 1 + s * 0 ≠ 0) :
    deriv (fun J ↦ (s - (-s ^ 2) * (1 + 3 * s * J) * J / (1 + s * J)) * (s - 2 * ((-s ^ 2) * (1 + 3 * s * J) * J / (1 + s * J))) + (-s ^ 2) * (1 + 3 * s * J)) 0 + 1 = 1 := by
  have hder : HasDerivAt (fun J ↦ (s - (-s ^ 2) * (1 + 3 * s * J) * J / (1 + s * J)) * (s - 2 * ((-s ^ 2) * (1 + 3 * s * J) * J / (1 + s * J))) + (-s ^ 2) * (1 + 3 * s * J)) _ 0 :=
    ((((((((hasDerivAt_id' _).const_mul (3 * s)).const_add 1).const_mul (-s ^ 2)).fun_mul (hasDerivAt_id' _)).fun_div (((hasDerivAt_id' _).const_mul s).const_add 1) (by positivity)).const_sub s).fun_mul ((((((((hasDerivAt_id' _).const_mul (3 * s)).const_add 1).const_mul (-s ^ 2)).fun_mul (hasDerivAt_id' _)).fun_div (((hasDerivAt_id' _).const_mul s).const_add 1) (by positivity)).const_mul 2).const_sub s)).fun_add ((((hasDerivAt_id' _).const_mul (3 * s)).const_add 1).const_mul (-s ^ 2))
  rw [hder.deriv]
  ring

end ThirdOrderDistortionOfAPhotodiode
